import Mathlib

/-!
# Response of the In₂O₃ growth rate to the indium and oxygen fluxes

An In₂O₃ film grows by molecular-beam epitaxy in two steps: 2 In + O → In₂O, then In₂O + 2 O → In₂O₃. The surface is in a steady state, the first step has priority for oxygen, and the second uses the remaining oxygen or all the In₂O, whichever runs out first. Excess In₂O desorbs, and In₂O₃ neither decomposes nor reacts with indium.

In the theorems, a is the indium flux and b is the reactive oxygen flux, both positive and counted in atoms per area and time. For a/b between 2/3 and 2, oxygen limits the second step. The In₂O₃ formation rate, in formula units per area and time, is then R = b/2 − a/4, and the desorbing In₂O flux is D = a/2 − R = 3a/4 − b/2. The theorems take these two expressions as given.
-/

open Real

namespace ResponseOfTheInOGrowth

/-- The oxygen built into the film, 3R = 3(b/2 − a/4), and the oxygen leaving in In₂O, D = 3a/4 − b/2, add up to the oxygen flux b. -/
theorem oxygen_in_film_and_desorbed_suboxide_equals_supply (a b : ℝ) (ha : 0 < a) (hb : 0 < b) :
    3 * (b / 2 - a / 4) + (3 * a / 4 - b / 2) = b := by
  ring

/-- Where the oxygen-limited rate R = b/2 − a/4 is nonzero, its relative sensitivity to the indium flux at fixed oxygen flux, (a/R)·∂R/∂a, equals −(a/b)/(2 − a/b). -/
theorem relative_sensitivity_of_oxygen_limited_rate_to_indium_flux (a b : ℝ) (ha : 0 < a) (hb : 0 < b) (hne : b / 2 - a / 4 ≠ 0) (hne1 : 2 - a / b ≠ 0) :
    a * deriv (fun a ↦ b / 2 - a / 4) a / (b / 2 - a / 4) = (-(a / b)) / (2 - a / b) := by
  have hder : HasDerivAt (fun a ↦ b / 2 - a / 4) _ a :=
    ((hasDerivAt_id' _).div_const 4).const_sub (b / 2)
  rw [hder.deriv]
  grind

/-- Where the oxygen-limited rate R = b/2 − a/4 is nonzero, its relative sensitivity to the oxygen flux at fixed indium flux, (b/R)·∂R/∂b, equals 2/(2 − a/b). -/
theorem relative_sensitivity_of_oxygen_limited_rate_to_oxygen_flux (a b : ℝ) (ha : 0 < a) (hb : 0 < b) (hne : b / 2 - a / 4 ≠ 0) (hne1 : 2 - a / b ≠ 0) :
    b * deriv (fun b ↦ b / 2 - a / 4) b / (b / 2 - a / 4) = 2 / (2 - a / b) := by
  have hder : HasDerivAt (fun b ↦ b / 2 - a / 4) _ b :=
    ((hasDerivAt_id' _).div_const 2).sub_const (a / 4)
  rw [hder.deriv]
  grind

end ResponseOfTheInOGrowth
